import Mathlib

/-!
# Net crystal gain in cyclic deposition and etching of phosphorus-doped silicon

Phosphorus-doped silicon is deposited on a wafer with open silicon windows in a dielectric mask. In each cycle, crystal grows in the windows from the start at the constant rate gc. An amorphous deposit grows on the mask at the constant rate ga, but only after the incubation time tz. An etch step then removes this deposit and stops just as the mask becomes clear, while also thinning the crystal. Both etch rates are constant, and r is the etch rate of the amorphous deposit divided by that of the crystal, including the silicon below the new layer. The deposition time per cycle is t. For t > tz, the net crystal thickness gained per cycle is gc · t − ga / r · (t − tz).
-/

open Real

namespace NetCrystalGainInCyclicDeposition

/-- The net crystal thickness per cycle is the thickness grown during the incubation time plus a constant net rate, gc − ga / r, times the remaining deposition time. -/
theorem net_thickness_eq_incubation_growth_add_later_gain (gc ga r t tz : ℝ) (hgc : 0 < gc) (hga : 0 < ga) (hr : 0 < r) (ht : 0 < t) (htz : 0 < tz) :
    gc * t - ga / r * (t - tz) = gc * tz + (gc - ga / r) * (t - tz) := by
  ring

/-- The derivative of the net crystal thickness per cycle with respect to the deposition time is the crystal growth rate minus the mask deposit's growth rate divided by the etch ratio. -/
theorem deriv_net_thickness_wrt_deposition_time (gc ga r t tz : ℝ) (hgc : 0 < gc) (hga : 0 < ga) (hr : 0 < r) (ht : 0 < t) (htz : 0 < tz) :
    deriv (fun t ↦ gc * t - ga / r * (t - tz)) t = gc - ga / r := by
  have hder : HasDerivAt (fun t ↦ gc * t - ga / r * (t - tz)) _ t :=
    ((hasDerivAt_id' _).const_mul gc).fun_sub (((hasDerivAt_id' _).sub_const tz).const_mul (ga / r))
  rw [hder.deriv]
  ring

/-- If the etch ratio equals the growth rate of the mask deposit divided by that of the crystal, the net crystal thickness per cycle equals the thickness grown during the incubation time, whatever the deposition time. -/
theorem net_thickness_of_etch_ratio_eq_growth_ratio (gc ga t tz : ℝ) (hgc : 0 < gc) (hga : 0 < ga) (ht : 0 < t) (htz : 0 < tz) :
    gc * t - ga / (ga / gc) * (t - tz) = gc * tz := by
  field_simp
  ring

end NetCrystalGainInCyclicDeposition
